import Mathlib

/-!
# Ladder sum for a contact interaction: cutoff dependence, subtraction and the equivalent lattice cutoff

Two opposite-spin fermions of mass ms and zero total momentum interact in three dimensions through a bare contact coupling g; hb is ħ. The ladder sum at pair energy E is 1/T = 1/g − Π(E), with Π(E) = ∫d³q/(2π)³ 1/(E + i0 − 2ε) and single-particle energy ε. The integrals are taken as given. In the continuum with wavenumber cutoff Lam, −Π(0) = ms·Lam/(2π²hb²). On a simple cubic lattice with spacing aa and hopping tt, −Π(0) = Ws/(4·tt·aa³), and the band-bottom mass is hb²/(2·tt·aa²). Ws stands for Watson's integral, entering only as a positive number. Twrong is the continuum zero-energy sum obtained by wrongly setting g = 4π·hb²·asc/ms, where asc is the scattering length. Finally, x1 = −E for a negative pair energy, and x2 = 2ε.
-/

open Real

namespace LadderSumForAContactInteraction

/-- For a positive scattering length, the zero-energy ladder sum with the bare coupling wrongly set to 4π·hb²·asc/ms equals that coupling divided by the cutoff-dependent factor 1 + 2·asc·Lam/π. -/
theorem miscounted_ladder_sum_cutoff_dependence (Lam ms hb asc Twrong : ℝ) (hLam : 0 < Lam) (hms : 0 < ms) (hhb : 0 < hb)
    (hasc : 0 < asc)
    (eTwrong : Twrong = 1 / (ms / (4 * π * hb ^ 2 * asc) + ms * Lam / (2 * π ^ 2 * hb ^ 2))) :
    Twrong = 4 * π * hb ^ 2 * asc / ms / (1 + 2 * asc * Lam / π) := by
  subst eTwrong
  field_simp
  ring

/-- For pair energy E = −x1 < 0 and intermediate energy 2ε = x2 > 0, the integrand 1/(E − 2ε) minus its value at E = 0 equals E/(2ε(E − 2ε)). -/
theorem subtracted_pair_propagator_at_negative_energy (x1 x2 : ℝ) (hx1 : 0 < x1) (hx2 : 0 < x2) (hne : (-x1) - x2 ≠ 0)
    (hne1 : x2 * ((-x1) - x2) ≠ 0) :
    1 / ((-x1) - x2) + 1 / x2 = (-x1) / (x2 * ((-x1) - x2)) := by
  field_simp
  ring

/-- With the band-bottom mass hb²/(2·tt·aa²) and the cutoff π²·Ws/aa, the continuum expression for −Π(0) equals the lattice expression Ws/(4·tt·aa³). -/
theorem equivalent_cutoff_matches_lattice_value (hb tt aa Ws : ℝ) (hhb : 0 < hb) (htt : 0 < tt) (haa : 0 < aa) (hWs : 0 < Ws) :
    hb ^ 2 / (2 * tt * aa ^ 2) * (π ^ 2 * Ws / aa) / (2 * π ^ 2 * hb ^ 2) = Ws / (4 * tt * aa ^ 3) := by
  field_simp
  ring

end LadderSumForAContactInteraction
